import Mathlib

/-!
# Cosine transform of a grain-boundary groove profile under surface diffusion

A groove forms where a single vertical grain boundary meets an initially flat metal surface. Atoms move by surface diffusion alone, the surface energy is constant and isotropic, and slopes are small. The surface height y(x, t), measured from the original surface, is symmetric about the boundary at x = 0 and obeys ∂y/∂t = −Bs ∂⁴y/∂x⁴ for x > 0. At the groove root the slope is constant and the atom flux is zero; far away the surface stays flat.

Here t is the time, Bs the mobility coefficient in this equation, and ms the slope ∂y/∂x at the root, taken from the side x > 0. The wavenumber is k, and yh is the cosine transform ∫₀^∞ y(x, t) cos(kx) dx.
-/

open Real

namespace CosineTransformOfAGrainBoundary

/-- For k > 0 and t > 0, the transform yh = −(ms/k²)(1 − exp(−Bs k⁴ t)) has the time derivative −Bs k⁴ yh − Bs ms k². -/
theorem groove_cosine_transform_satisfies_rate_equation (k t ms Bs yh : ℝ) (hk : 0 < k) (ht : 0 < t) (hms : 0 < ms) (hBs : 0 < Bs)
    (eyh : yh = (-ms) / k ^ 2 * (1 - exp ((-Bs) * k ^ 4 * t))) :
    deriv (fun t ↦ (-ms) / k ^ 2 * (1 - exp ((-Bs) * k ^ 4 * t))) t = (-Bs) * k ^ 4 * yh - Bs * ms * k ^ 2 := by
  subst eyh
  have hder : HasDerivAt (fun t ↦ (-ms) / k ^ 2 * (1 - exp ((-Bs) * k ^ 4 * t))) _ t :=
    (((hasDerivAt_id' _).const_mul ((-Bs) * k ^ 4)).exp.const_sub 1).const_mul ((-ms) / k ^ 2)
  rw [hder.deriv]
  field_simp
  ring

/-- At t = 0 the expression −(ms/k²)(1 − exp(−Bs k⁴ t)) for the transform is zero, which matches the initially flat surface. -/
theorem groove_cosine_transform_zero_at_initial_time (k ms Bs : ℝ) (hk : 0 < k) (hms : 0 < ms) (hBs : 0 < Bs) :
    (-ms) / k ^ 2 * (1 - exp ((-Bs) * k ^ 4 * 0)) = 0 := by
  norm_num

end CosineTransformOfAGrainBoundary
